import Mathlib

/-!
# Field slope and breakdown voltage in a charge-imbalanced AlGaN/GaN drift region

A lateral AlGaN/GaN device blocks voltage across a channel stack of depth ds, drift length Ls and in-plane permittivity es. The depleted stack carries a uniform, bias-independent net charge per unit area of magnitude qs. The lateral flux is confined to the stack and uniform across its depth, and undepleted parts are field-free. Breakdown occurs when the peak field reaches the constant critical field Es.

By Gauss's law, the field magnitude in the depleted region at breakdown, at distance x from the peak, is Es·(1 − w·x/Ls), where w = qs·Ls/(es·ds·Es) is the dimensionless charge imbalance. The breakdown voltage is the area under this profile. In units of Es·Ls it is 1 − w/2 for w ≤ 1 (a trapezoid) and 1/(2w) for w > 1 (a triangle). The theorems take these expressions as given.
-/

open Real

namespace FieldSlopeAndBreakdownVoltageIn

/-- The field profile at breakdown has derivative −qs/(es·ds) with respect to the distance x from the peak. -/
theorem field_profile_slope (x Es Ls qs es ds : ℝ) (hx : 0 < x) (hEs : 0 < Es) (hLs : 0 < Ls) (hqs : 0 < qs)
    (hes : 0 < es) (hds : 0 < ds) :
    deriv (fun x ↦ Es * (1 - qs * Ls / (es * ds * Es) * x / Ls)) x = (-qs) / (es * ds) := by
  have hder : HasDerivAt (fun x ↦ Es * (1 - qs * Ls / (es * ds * Es) * x / Ls)) _ x :=
    ((((hasDerivAt_id' _).const_mul (qs * Ls / (es * ds * Es))).div_const Ls).const_sub 1).const_mul Es
  rw [hder.deriv]
  field_simp

/-- For any imbalance w > 0, the triangular expression 1/(2w) for the breakdown voltage minus the trapezoidal expression 1 − w/2 equals (1 − w)²/(2w), all in units of Es·Ls. -/
theorem triangular_minus_trapezoidal_voltage (w : ℝ) (hw : 0 < w) :
    1 / (2 * w) - (1 - w / 2) = (1 - w) ^ 2 / (2 * w) := by
  field_simp
  ring

end FieldSlopeAndBreakdownVoltageIn
